import Mathlib

/-!
# Position of the temperature peak in a stack cooled through both faces

A stack of height H, with uniform vertical conductivity k and uniform heat generation g per unit volume, is in a steady state with heat flowing only vertically. Its bottom and top faces are joined to the same ambient temperature by separate thermal resistances Rb and Rt for unit area. H, k, g, Rb and Rt are positive. S = Rb + Rt + H/k is the total resistance from ambient to ambient through the stack.

The temperature profile is a parabola whose maximum lies at height zp above the bottom face, and peak is the temperature rise above ambient there. The heat balance, Fourier's law and the two face conditions give zp = H(Rt + H/(2k))/S, which the theorems take as a premise. The ratio zp/H is also the share of heat leaving through the bottom face.
-/

open Real

namespace PositionOfTheTemperaturePeakIn

/-- For the given zp, the peak rise counted from below, g·zp·Rb + g·zp²/(2k), equals the peak rise counted from above, g(H − zp)Rt + g(H − zp)²/(2k). -/
theorem peak_rise_from_bottom_eq_peak_rise_from_top (H k g Rb Rt S zp peak : ℝ) (hH : 0 < H) (hk : 0 < k) (hg : 0 < g) (hRb : 0 < Rb)
    (hRt : 0 < Rt) (eS : S = Rb + Rt + H / k) (ezp : zp = H * (Rt + H / (2 * k)) / S)
    (epeak : peak = g * zp * Rb + g * zp ^ 2 / (2 * k)) :
    peak = g * (H - zp) * Rt + g * (H - zp) ^ 2 / (2 * k) := by
  subst epeak ezp eS
  field_simp
  ring

/-- The distance H − zp from the peak to the top face equals H(Rb + H/(2k))/S. -/
theorem distance_from_peak_to_top_face (H k Rb Rt S zp : ℝ) (hH : 0 < H) (hk : 0 < k) (hRb : 0 < Rb) (hRt : 0 < Rt)
    (eS : S = Rb + Rt + H / k) (ezp : zp = H * (Rt + H / (2 * k)) / S) :
    H - zp = H * (Rb + H / (2 * k)) / S := by
  subst ezp eS
  field_simp
  ring

/-- The fractional height zp/H of the peak, minus one half, equals (Rt − Rb)/(2S). -/
theorem fractional_peak_height_minus_half (H k Rb Rt S zp : ℝ) (hH : 0 < H) (hk : 0 < k) (hRb : 0 < Rb) (hRt : 0 < Rt)
    (eS : S = Rb + Rt + H / k) (ezp : zp = H * (Rt + H / (2 * k)) / S) :
    zp / H - 1 / 2 = (Rt - Rb) / (2 * S) := by
  subst ezp eS
  field_simp
  ring

/-- With H, k and Rb fixed, the derivative of the peak height with respect to the top resistance Rt equals (H − zp)/S. -/
theorem deriv_peak_height_wrt_top_resistance (H k Rb Rt S zp : ℝ) (hH : 0 < H) (hk : 0 < k) (hRb : 0 < Rb) (hRt : 0 < Rt)
    (eS : S = Rb + Rt + H / k) (ezp : zp = H * (Rt + H / (2 * k)) / S) :
    deriv (fun Rt ↦ H * (Rt + H / (2 * k)) / (Rb + Rt + H / k)) Rt = (H - zp) / S := by
  subst ezp eS
  have hder : HasDerivAt (fun Rt ↦ H * (Rt + H / (2 * k)) / (Rb + Rt + H / k)) _ Rt :=
    (((hasDerivAt_id' _).add_const (H / (2 * k))).const_mul H).fun_div (((hasDerivAt_id' _).const_add Rb).add_const (H / k)) (by positivity)
  rw [hder.deriv]
  field_simp

end PositionOfTheTemperaturePeakIn
